import Mathlib

/-!
# Electron drift and power balance in microwave breakdown of a gas

Electrons in a gas are driven by a uniform microwave field E0·cos(w·t), with amplitude E0, angular frequency w and time t. Their space charge is negligible, and they are lost only by diffusion to absorbing walls. The elementary charge is qs, the electron mass ms, and vd the mean drift velocity along the field after the initial transient. The momentum-transfer collision frequency nu does not depend on electron speed.

For breakdown, Esq is the square of the rms field, La the diffusion length of the vessel and Ds the electron diffusion coefficient. The mean electron energy is qs·us, and qs·Us is the energy spent per ionization, elastic losses excluded. The fraction of electron energy lost elastically per momentum-transfer collision is ds. In Esq, the coefficient as1 stands for the replacement of electrons lost to the walls, and bs1, multiplied by nu², for elastic loss.
-/

open Real

namespace ElectronDriftAndPowerBalanceIn

/-- The stated oscillating drift velocity satisfies the electron's equation of motion: mass times acceleration equals the electric force plus the collisional drag. -/
theorem drift_velocity_satisfies_equation_of_motion (qs ms E0 w nu t vd : ℝ) (hqs : 0 < qs) (hms : 0 < ms) (hE0 : 0 < E0) (hw : 0 < w)
    (hnu : 0 < nu) (ht : 0 < t)
    (evd : vd = (-(qs * E0 / ms)) * (nu * cos (w * t) + w * sin (w * t)) / (nu ^ 2 + w ^ 2)) :
    ms * deriv (fun t ↦ (-(qs * E0 / ms)) * (nu * cos (w * t) + w * sin (w * t)) / (nu ^ 2 + w ^ 2)) t = (-qs) * E0 * cos (w * t) - ms * nu * vd := by
  subst evd
  have hder : HasDerivAt (fun t ↦ (-(qs * E0 / ms)) * (nu * cos (w * t) + w * sin (w * t)) / (nu ^ 2 + w ^ 2)) _ t :=
    (((((hasDerivAt_id' _).const_mul w).cos.const_mul nu).fun_add (((hasDerivAt_id' _).const_mul w).sin.const_mul w)).const_mul (-(qs * E0 / ms))).div_const (nu ^ 2 + w ^ 2)
  rw [hder.deriv]
  field_simp
  ring

/-- If the squared rms field is given by the breakdown formula, the mean heating power per electron equals the power spent on ionization at the rate Ds/La² plus the elastic power loss. -/
theorem heating_balances_losses_at_breakdown_field (qs ms w nu La us Us ds Ds as1 bs1 Esq : ℝ) (hqs : 0 < qs) (hms : 0 < ms) (hw : 0 < w)
    (hnu : 0 < nu) (hLa : 0 < La) (hus : 0 < us) (hUs : 0 < Us) (hds : 0 < ds)
    (eDs : Ds = 2 * qs * us / (3 * ms * nu)) (eas1 : as1 = 2 * us * Us / (3 * La ^ 2))
    (ebs1 : bs1 = ms * ds * us / qs)
    (eEsq : Esq = (1 + w ^ 2 / nu ^ 2) * (as1 + bs1 * nu ^ 2)) :
    qs ^ 2 * Esq * nu / (ms * (nu ^ 2 + w ^ 2)) = Ds / La ^ 2 * qs * Us + ds * nu * qs * us := by
  subst eEsq ebs1 eas1 eDs
  field_simp

end ElectronDriftAndPowerBalanceIn
